import Mathlib

/-!
# Strain components of a silicon crystal bent by a uniform temperature gradient

A free silicon wedge, used for neutron diffraction in symmetric Laue geometry, is bent by a uniform temperature gradient g along x. The symbols x, y, z are Cartesian coordinates in the crystal: the entrance face is z = 0, the thickness varies along y, and the reflecting planes are normal to x. Rs is the bending radius, with 1/Rs = αg for a constant thermal expansion coefficient α.

The stress-free displacement field u is taken as given, with components

u_x = (x² − y² − z²)/(2 Rs), u_y = 2xy/(2 Rs), u_z = 2xz/(2 Rs).

The theorems concern partial derivatives of these components, which give the three normal strains and two of the shear strains. In each, Rs and the coordinates that appear are assumed positive.
-/

open Real

namespace StrainComponentsOfASiliconCrystal

/-- The normal strain along the temperature gradient, ∂u_x/∂x, equals x/Rs. -/
theorem normal_strain_xx_eq_x_div_radius (x y z Rs : ℝ) (hx : 0 < x) (hy : 0 < y) (hz : 0 < z) (hRs : 0 < Rs) :
    deriv (fun x ↦ (x ^ 2 - y ^ 2 - z ^ 2) / (2 * Rs)) x = x / Rs := by
  have hder : HasDerivAt (fun x ↦ (x ^ 2 - y ^ 2 - z ^ 2) / (2 * Rs)) _ x :=
    ((((hasDerivAt_id' _).fun_pow 2).sub_const (y ^ 2)).sub_const (z ^ 2)).div_const (2 * Rs)
  rw [hder.deriv]
  ring

/-- The normal strain along y, ∂u_y/∂y, equals x/Rs. -/
theorem normal_strain_yy_eq_x_div_radius (x y Rs : ℝ) (hx : 0 < x) (hy : 0 < y) (hRs : 0 < Rs) :
    deriv (fun y ↦ 2 * x * y / (2 * Rs)) y = x / Rs := by
  have hder : HasDerivAt (fun y ↦ 2 * x * y / (2 * Rs)) _ y :=
    ((hasDerivAt_id' _).const_mul (2 * x)).div_const (2 * Rs)
  rw [hder.deriv]
  ring

/-- The normal strain perpendicular to the entrance face, ∂u_z/∂z, equals x/Rs. -/
theorem normal_strain_zz_eq_x_div_radius (x z Rs : ℝ) (hx : 0 < x) (hz : 0 < z) (hRs : 0 < Rs) :
    deriv (fun z ↦ 2 * x * z / (2 * Rs)) z = x / Rs := by
  have hder : HasDerivAt (fun z ↦ 2 * x * z / (2 * Rs)) _ z :=
    ((hasDerivAt_id' _).const_mul (2 * x)).div_const (2 * Rs)
  rw [hder.deriv]
  ring

/-- The displacement satisfies ∂u_x/∂z = −∂u_z/∂x, that is, the xz shear strain is zero. -/
theorem shear_strain_xz_vanishes (x y z Rs : ℝ) (hx : 0 < x) (hy : 0 < y) (hz : 0 < z) (hRs : 0 < Rs) :
    deriv (fun z ↦ (x ^ 2 - y ^ 2 - z ^ 2) / (2 * Rs)) z = -deriv (fun x ↦ 2 * x * z / (2 * Rs)) x := by
  have hder1 : HasDerivAt (fun z ↦ (x ^ 2 - y ^ 2 - z ^ 2) / (2 * Rs)) _ z :=
    (((hasDerivAt_id' _).fun_pow 2).const_sub (x ^ 2 - y ^ 2)).div_const (2 * Rs)
  have hder2 : HasDerivAt (fun x ↦ 2 * x * z / (2 * Rs)) _ x :=
    (((hasDerivAt_id' _).const_mul 2).mul_const z).div_const (2 * Rs)
  rw [hder1.deriv, hder2.deriv]
  ring

/-- The displacement satisfies ∂u_x/∂y = −∂u_y/∂x, that is, the xy shear strain is zero. -/
theorem shear_strain_xy_vanishes (x y z Rs : ℝ) (hx : 0 < x) (hy : 0 < y) (hz : 0 < z) (hRs : 0 < Rs) :
    deriv (fun y ↦ (x ^ 2 - y ^ 2 - z ^ 2) / (2 * Rs)) y = -deriv (fun x ↦ 2 * x * y / (2 * Rs)) x := by
  have hder1 : HasDerivAt (fun y ↦ (x ^ 2 - y ^ 2 - z ^ 2) / (2 * Rs)) _ y :=
    ((((hasDerivAt_id' _).fun_pow 2).const_sub (x ^ 2)).sub_const (z ^ 2)).div_const (2 * Rs)
  have hder2 : HasDerivAt (fun x ↦ 2 * x * y / (2 * Rs)) _ x :=
    (((hasDerivAt_id' _).const_mul 2).mul_const y).div_const (2 * Rs)
  rw [hder1.deriv, hder2.deriv]
  ring

end StrainComponentsOfASiliconCrystal
